import Mathlib

/-!
# Boron removal from molten silicon by successive batches of slag

Molten silicon is treated with successive batches of Na₂O–SiO₂ slag, each withdrawn after reaching equilibrium. Boron is dilute and passes only between these two well-mixed phases. The partition ratio Lq, the equilibrium boron mass fraction in the slag divided by that in the melt, is constant. Slag ratio means slag mass divided by silicon mass.

For three boron-free batches, a, x and y are their extraction factors, each equal to Lq times that batch's slag ratio.

For continuous renewal of boron-free slag, sq is the slag ratio used so far and Cq is the melt's initial boron mass fraction.

For one batch entering with boron mass fraction wq, sq is that batch's slag ratio and Cq is the melt's boron mass fraction before it. The boron balance leaves (Cq + sq·wq)/(1 + Lq·sq) in the melt; wq/Lq is the melt's boron fraction in equilibrium with the incoming slag.
-/

open Real

namespace BoronRemovalFromMoltenSiliconBy

/-- For three batches with positive extraction factors a, x and y, the sum of the purification factors 1 + a, 1 + x and 1 + y, divided by the factor 1 + (a + x + y)/3 of one batch in an equal division of the same slag, is 3. -/
theorem three_batch_normalized_purification_factors_sum_to_three (x y a : ℝ) (hx : 0 < x) (hy : 0 < y) (ha : 0 < a) :
    (1 + a + (1 + x) + (1 + y)) / (1 + (a + x + y) / 3) = 3 := by
  field_simp
  ring

/-- The derivative of the boron fraction Cq·exp(−Lq·sq) with respect to the slag ratio used, sq, equals −Lq times that boron fraction. -/
theorem exponential_residue_satisfies_continuous_renewal_equation (Lq sq Cq : ℝ) (hLq : 0 < Lq) (hsq : 0 < sq) (hCq : 0 < Cq) :
    deriv (fun sq ↦ Cq * exp ((-Lq) * sq)) sq = (-Lq) * Cq * exp ((-Lq) * sq) := by
  have hder : HasDerivAt (fun sq ↦ Cq * exp ((-Lq) * sq)) _ sq :=
    ((hasDerivAt_id' _).const_mul (-Lq)).exp.const_mul Cq
  rw [hder.deriv]
  ring

/-- For a batch of slag that already contains boron, the melt's excess boron fraction over wq/Lq after the batch, multiplied by 1 + Lq·sq, equals its excess Cq − wq/Lq before the batch. -/
theorem batch_divides_excess_boron_by_purification_factor (Lq sq Cq wq : ℝ) (hLq : 0 < Lq) (hsq : 0 < sq) (hCq : 0 < Cq) (hwq : 0 < wq) :
    (1 + Lq * sq) * ((Cq + sq * wq) / (1 + Lq * sq) - wq / Lq) = Cq - wq / Lq := by
  field_simp
  ring

end BoronRemovalFromMoltenSiliconBy
